import Mathlib

/-!
# Series-resistance runaway at the reset of a resistive memory cell

A model Cu–SiO₂ memory cell is reset at constant source voltage Vg, in series with a wire of constant resistance Rb. Capacitance, driver resistance and currents through other cells are neglected. At cell resistance Rx the cell voltage is Vd = Vg·Rx/(Rx + Rb). The resistance is assumed to grow as dRx/dt = cc·exp(Vd/Vk), with rate prefactor cc and voltage scale Vk. Ra is the initial cell resistance, Vd0 = Vg·Ra/(Ra + Rb) the initial cell voltage, and dd an increase of the cell resistance above Ra. All these quantities are positive.

When Vd is replaced by its tangent at Rx = Ra, the resistance diverges at the runaway time

t* = Vk·(Ra + Rb)²/(cc·Vg·Rb) · exp(−Vg·Ra/(Vk·(Ra + Rb))).

The theorems take this tangent-model expression as given. Each derivative is taken with the other parameters of the expression held fixed.
-/

open Real

namespace SeriesResistanceRunawayAtTheReset

/-- The derivative of the cell voltage with respect to the cell resistance Rx is Vg·Rb/(Rx + Rb)². -/
theorem cell_voltage_slope_in_cell_resistance (Vg Rb Rx : ℝ) (hVg : 0 < Vg) (hRb : 0 < Rb) (hRx : 0 < Rx) :
    deriv (fun Rx ↦ Vg * Rx / (Rx + Rb)) Rx = Vg * Rb / (Rx + Rb) ^ 2 := by
  have hder : HasDerivAt (fun Rx ↦ Vg * Rx / (Rx + Rb)) _ Rx :=
    ((hasDerivAt_id' _).const_mul Vg).fun_div ((hasDerivAt_id' _).add_const Rb) (by positivity)
  rw [hder.deriv]
  ring

/-- The logarithmic sensitivity of the runaway time to the source voltage is d ln t*/d ln Vg = −(1 + Vd0/Vk). -/
theorem runaway_time_sensitivity_to_source_voltage (Vg Vk Ra Rb cc : ℝ) (hVg : 0 < Vg) (hVk : 0 < Vk) (hRa : 0 < Ra) (hRb : 0 < Rb)
    (hcc : 0 < cc) :
    Vg * deriv (fun Vg ↦ log (Vk * (Ra + Rb) ^ 2 / (cc * Vg * Rb) * exp ((-Vg) * Ra / (Vk * (Ra + Rb))))) Vg = -(1 + Vg * Ra / (Vk * (Ra + Rb))) := by
  have hder : HasDerivAt (fun Vg ↦ log (Vk * (Ra + Rb) ^ 2 / (cc * Vg * Rb) * exp ((-Vg) * Ra / (Vk * (Ra + Rb))))) _ Vg :=
    (((hasDerivAt_const _ (Vk * (Ra + Rb) ^ 2)).fun_div (((hasDerivAt_id' _).const_mul cc).mul_const Rb) (by positivity)).fun_mul (((hasDerivAt_id' _).fun_neg.mul_const Ra).div_const (Vk * (Ra + Rb))).exp).log (by positivity)
  rw [hder.deriv]
  field_simp
  ring

/-- At fixed source voltage, the logarithmic sensitivity of the runaway time to the wire resistance is d ln t*/d ln Rb = (Vg·Ra·Rb/Vk + Rb² − Ra²)/(Ra + Rb)². -/
theorem runaway_time_sensitivity_to_wire_resistance (Vg Vk Ra Rb cc : ℝ) (hVg : 0 < Vg) (hVk : 0 < Vk) (hRa : 0 < Ra) (hRb : 0 < Rb)
    (hcc : 0 < cc) :
    Rb * deriv (fun Rb ↦ log (Vk * (Ra + Rb) ^ 2 / (cc * Vg * Rb) * exp ((-Vg) * Ra / (Vk * (Ra + Rb))))) Rb = (Vg * Ra * Rb / Vk + Rb ^ 2 - Ra ^ 2) / (Ra + Rb) ^ 2 := by
  have hder : HasDerivAt (fun Rb ↦ log (Vk * (Ra + Rb) ^ 2 / (cc * Vg * Rb) * exp ((-Vg) * Ra / (Vk * (Ra + Rb))))) _ Rb :=
    ((((((hasDerivAt_id' _).const_add Ra).fun_pow 2).const_mul Vk).fun_div ((hasDerivAt_id' _).const_mul (cc * Vg)) (by positivity)).fun_mul ((hasDerivAt_const _ ((-Vg) * Ra)).fun_div (((hasDerivAt_id' _).const_add Ra).const_mul Vk) (by positivity)).exp).log (by positivity)
  rw [hder.deriv]
  field_simp
  ring

/-- Where the wire resistance equals the initial cell resistance, Rb = Ra, the sensitivity d ln t*/d ln Rb at fixed source voltage equals Vg/(4·Vk). -/
theorem runaway_time_sensitivity_to_wire_at_equal_resistances (Vg Vk Ra cc : ℝ) (hVg : 0 < Vg) (hVk : 0 < Vk) (hRa : 0 < Ra) (hcc : 0 < cc) :
    Ra * deriv (fun Rb ↦ log (Vk * (Ra + Rb) ^ 2 / (cc * Vg * Rb) * exp ((-Vg) * Ra / (Vk * (Ra + Rb))))) Ra = Vg / (4 * Vk) := by
  have hder : HasDerivAt (fun Rb ↦ log (Vk * (Ra + Rb) ^ 2 / (cc * Vg * Rb) * exp ((-Vg) * Ra / (Vk * (Ra + Rb))))) _ Ra :=
    ((((((hasDerivAt_id' _).const_add Ra).fun_pow 2).const_mul Vk).fun_div ((hasDerivAt_id' _).const_mul (cc * Vg)) (by positivity)).fun_mul ((hasDerivAt_const _ ((-Vg) * Ra)).fun_div (((hasDerivAt_id' _).const_add Ra).const_mul Vk) (by positivity)).exp).log (by positivity)
  rw [hder.deriv]
  field_simp
  ring

/-- The derivative of ln t* with respect to the initial cell resistance Ra is (2 − s)/(Ra + Rb), where s = Vg·Rb/(Vk·(Ra + Rb)) is the initial voltage drop on the wire in units of Vk. -/
theorem log_runaway_time_slope_in_initial_resistance (Vg Vk Ra Rb cc : ℝ) (hVg : 0 < Vg) (hVk : 0 < Vk) (hRa : 0 < Ra) (hRb : 0 < Rb)
    (hcc : 0 < cc) :
    deriv (fun Ra ↦ log (Vk * (Ra + Rb) ^ 2 / (cc * Vg * Rb) * exp ((-Vg) * Ra / (Vk * (Ra + Rb))))) Ra = (2 - Vg * Rb / (Vk * (Ra + Rb))) / (Ra + Rb) := by
  have hder : HasDerivAt (fun Ra ↦ log (Vk * (Ra + Rb) ^ 2 / (cc * Vg * Rb) * exp ((-Vg) * Ra / (Vk * (Ra + Rb))))) _ Ra :=
    ((((((hasDerivAt_id' _).add_const Rb).fun_pow 2).const_mul Vk).div_const (cc * Vg * Rb)).fun_mul (((hasDerivAt_id' _).const_mul (-Vg)).fun_div (((hasDerivAt_id' _).add_const Rb).const_mul Vk) (by positivity)).exp).log (by positivity)
  rw [hder.deriv]
  field_simp
  ring

/-- When the cell resistance grows from Ra to Ra + dd, the cell voltage of the full divider rises by the tangent estimate Vg·Rb·dd/(Ra + Rb)² divided by 1 + dd/(Ra + Rb). -/
theorem exact_cell_voltage_rise_in_terms_of_tangent_rise (Vg Ra Rb dd : ℝ) (hVg : 0 < Vg) (hRa : 0 < Ra) (hRb : 0 < Rb) (hdd : 0 < dd) :
    Vg * (Ra + dd) / (Ra + dd + Rb) - Vg * Ra / (Ra + Rb) = Vg * Rb * dd / ((Ra + Rb) ^ 2 * (1 + dd / (Ra + Rb))) := by
  field_simp
  ring

end SeriesResistanceRunawayAtTheReset
